import Mathlib

/-!
# Efficiency of Cannon's parallel matrix multiplication

Two n × n matrices are multiplied by Cannon's algorithm on a square grid of p processes; y = √p is the grid's side. Every tile has the fraction ff of nonzero elements, and a tile product costs ff² times its dense operation count. One addition or multiplication takes the time ga; a message of w elements takes al + be·w over any distance, with latency al and time per element be. Processes move in step and can send and receive at once; messages and arithmetic follow one another. The parallel time, for y rounds of two messages, is taken as a premise: Tgen = 2·ga·ff²·n³/y² + 2·al·y + 2·be·ff·n²/y. The efficiency Egen is the serial time 2·ga·ff²·n³ divided by y²·Tgen. The tile dimension is nu = n/y. All quantities are positive real numbers.
-/

open Real

namespace EfficiencyOfCannonSParallelMatrix

/-- With the given parallel time Tgen, Cannon's efficiency is Egen = 1/[1 + al·y³/(ga·ff²·n³) + be·y/(ga·ff·n)]. -/
theorem cannon_efficiency_closed_form (n ff ga al be y Tgen Egen : ℝ) (hn : 0 < n) (hff : 0 < ff) (hga : 0 < ga) (hal : 0 < al)
    (hbe : 0 < be) (hy : 0 < y)
    (eTgen : Tgen = 2 * ga * ff ^ 2 * n ^ 3 / y ^ 2 + 2 * al * y + 2 * be * ff * n ^ 2 / y)
    (eEgen : Egen = 2 * ga * ff ^ 2 * n ^ 3 / (y ^ 2 * Tgen)) :
    Egen = 1 / (1 + al * y ^ 3 / (ga * ff ^ 2 * n ^ 3) + be * y / (ga * ff * n)) := by
  subst eEgen eTgen
  field_simp

/-- For the matrix dimension n = nu·y, Cannon's efficiency equals 1/[1 + al/(ga·ff²·nu³) + be/(ga·ff·nu)]. At fixed ff, ga, al and be, it thus depends on n and p only through the tile dimension nu = n/√p. -/
theorem cannon_efficiency_constant_at_fixed_tile_dimension (ff ga al be nu y : ℝ) (hff : 0 < ff) (hga : 0 < ga) (hal : 0 < al) (hbe : 0 < be)
    (hnu : 0 < nu) (hy : 0 < y) :
    2 * ga * ff ^ 2 * (nu * y) ^ 3 / (y ^ 2 * (2 * ga * ff ^ 2 * (nu * y) ^ 3 / y ^ 2 + 2 * al * y + 2 * be * ff * (nu * y) ^ 2 / y)) = 1 / (1 + al / (ga * ff ^ 2 * nu ^ 3) + be / (ga * ff * nu)) := by
  field_simp

end EfficiencyOfCannonSParallelMatrix
